import Mathlib

/-!
# Thermal mismatch in glass–silicon bonding with a curved expansion difference

Glass and silicon are bonded without mismatch at temperature T_b and cooled to the service temperature T₀, with uniform temperature, small strains and no relaxation. The mismatch strain is the integral of Δα = α_Si − α_glass, the difference of the linear expansion coefficients, from T₀ to T_b. Δα crosses zero at Tₓ and is modelled as ss·(θ + kk·θ²), where θ = T − Tₓ, ss is the slope at the crossing, and kk is the quadratic coefficient divided by that slope.

With dd = Tₓ − T₀ and uu = T_b − Tₓ, integration gives the strain ss·[(uu² − dd²)/2 + kk·(uu³ + dd³)/3]. For kk = 0 it vanishes at T_b = 2Tₓ − T₀. To first order in kk, this bonding temperature shifts by −(2/3)·kk·dd². As and Bs are the values of Δα at θ = dd and θ = −dd, respectively.
-/

open Real

namespace ThermalMismatchInGlassSiliconBonding

/-- For positive dd, kk and uu, the mismatch strain divided by the slope factors into the cooling interval uu + dd = T_b − T₀ times (uu − dd)/2 + kk·(uu² − uu·dd + dd²)/3. -/
theorem mismatch_strain_factorization (dd kk uu : ℝ) (hdd : 0 < dd) (hkk : 0 < kk) (huu : 0 < uu) :
    (uu ^ 2 - dd ^ 2) / 2 + kk * (uu ^ 3 + dd ^ 3) / 3 = (uu + dd) * ((uu - dd) / 2 + kk * (uu ^ 2 - uu * dd + dd ^ 2) / 3) := by
  ring

/-- For positive dd, ss and kk, and distinct values As and Bs of the quadratic expansion difference at dd above and below the crossing, −(2/3)·dd·(As + Bs)/(As − Bs) equals −(2/3)·kk·dd², the first correction to the bonding temperature. -/
theorem first_correction_from_symmetric_readings (dd ss kk As Bs : ℝ) (hdd : 0 < dd) (hss : 0 < ss) (hkk : 0 < kk)
    (hne : 3 * (As - Bs) ≠ 0) (eAs : As = ss * (dd + kk * dd ^ 2))
    (eBs : Bs = ss * ((-dd) + kk * dd ^ 2)) :
    (-2) * dd * (As + Bs) / (3 * (As - Bs)) = (-2) * kk * dd ^ 2 / 3 := by
  subst eBs eAs
  field_simp
  ring

end ThermalMismatchInGlassSiliconBonding
